import Mathlib

/-!
# Floppy-mode fractions of silica-like networks and borophosphosilicate glass

In a silica-like oxide network, a bridge is an oxygen atom bonded to two cations. Bond lengths and the shape of each cation's oxygen shell are constrained; angles at bridges are free. With constraints taken as independent, coordinates minus constraints gives the number of floppy modes, the motions that change no constraint to first order. Their fraction is this number divided by the coordinates. All counts are per cation.

In the bridged skeleton, a fraction x of the cations has three bridges and the rest four; Dn counts coordinates and Cn constraints. In the glass, b and p are the cation fractions of boron (three bridges) and phosphorus (three bridges, one terminal oxygen); silicon has four bridges. Db and Cb are its coordinates and constraints without boron–phosphorus pairs, Dq and Cq those with q pairs, whose members each have four bridges and no terminal oxygen.
-/

open Real

namespace FloppyModeFractionsOfSilicaLike

/-- The floppy-mode fraction of the bridged skeleton is x/(6 − x). -/
theorem skeleton_floppy_mode_fraction (x Cn Dn : ℝ) (hx : 0 < x) (hne : Dn ≠ 0) (hne1 : 6 - x ≠ 0)
    (eCn : Cn = 4 - x + 5 * (1 - x) + 3 * x) (eDn : Dn = 3 * (1 + (4 - x) / 2)) :
    (Dn - Cn) / Dn = x / (6 - x) := by
  subst eDn eCn
  grind

/-- The derivative of the skeleton's floppy-mode fraction x/(6 − x) with respect to x is 6/(6 − x)². -/
theorem deriv_skeleton_fraction_wrt_three_bridge_fraction (x : ℝ) (hx : 0 < x) (hne : 6 - x ≠ 0) (hne1 : (6 - x) ^ 2 ≠ 0) :
    deriv (fun x ↦ x / (6 - x)) x = 6 / (6 - x) ^ 2 := by
  have hder : HasDerivAt (fun x ↦ x / (6 - x)) _ x :=
    (hasDerivAt_id' _).fun_div ((hasDerivAt_id' _).const_sub 6) hne
  rw [hder.deriv]
  ring

/-- With one further constraint for each of the (4 − x)/2 bridges per cation, coordinates minus constraints in the skeleton is 2x − 2. -/
theorem skeleton_count_with_fixed_bridge_angles (x Cn Dn : ℝ) (hx : 0 < x) (eCn : Cn = 4 - x + 5 * (1 - x) + 3 * x)
    (eDn : Dn = 3 * (1 + (4 - x) / 2)) :
    Dn - Cn - (4 - x) / 2 = 2 * x - 2 := by
  subst eDn eCn
  ring

/-- The number of floppy modes per cation in the skeleton equals six freedoms of a rigid body minus three conditions for each of the (4 − x)/2 bridges. -/
theorem skeleton_floppy_modes_eq_rigid_body_count (x Cn Dn : ℝ) (hx : 0 < x) (eCn : Cn = 4 - x + 5 * (1 - x) + 3 * x)
    (eDn : Dn = 3 * (1 + (4 - x) / 2)) :
    Dn - Cn = 6 - 3 * (4 - x) / 2 := by
  subst eDn eCn
  ring

/-- Without boron–phosphorus pairs, the floppy-mode fraction of the glass, counted over all atoms, is (b + p)/(6 − b + p). -/
theorem glass_floppy_mode_fraction_without_pairs (b p Cb Db : ℝ) (hb : 0 < b) (hp : 0 < p) (hne : Db ≠ 0) (hne1 : 6 - b + p ≠ 0)
    (eCb : Cb = 4 * (1 - b - p) + 3 * b + 4 * p + 5 * (1 - b - p) + 3 * b + 5 * p)
    (eDb : Db = 3 * (1 + (4 * (1 - b - p) + 3 * b + 3 * p) / 2 + p)) :
    (Db - Cb) / Db = (b + p) / (6 - b + p) := by
  subst eDb eCb
  grind

/-- The derivative of the pair-free glass fraction (b + p)/(6 − b + p) with respect to b, at constant p, is (6 + 2p)/(6 − b + p)². -/
theorem deriv_glass_fraction_wrt_boron (b p : ℝ) (hb : 0 < b) (hp : 0 < p) (hne : 6 - b + p ≠ 0) (hne1 : (6 - b + p) ^ 2 ≠ 0) :
    deriv (fun b ↦ (b + p) / (6 - b + p)) b = (6 + 2 * p) / (6 - b + p) ^ 2 := by
  have hder : HasDerivAt (fun b ↦ (b + p) / (6 - b + p)) _ b :=
    ((hasDerivAt_id' _).add_const p).fun_div (((hasDerivAt_id' _).const_sub 6).add_const p) hne
  rw [hder.deriv]
  ring

/-- The derivative of the pair-free glass fraction (b + p)/(6 − b + p) with respect to p, at constant b, is (6 − 2b)/(6 − b + p)². -/
theorem deriv_glass_fraction_wrt_phosphorus (b p : ℝ) (hb : 0 < b) (hp : 0 < p) (hne : 6 - b + p ≠ 0) (hne1 : (6 - b + p) ^ 2 ≠ 0) :
    deriv (fun p ↦ (b + p) / (6 - b + p)) p = (6 - 2 * b) / (6 - b + p) ^ 2 := by
  have hder : HasDerivAt (fun p ↦ (b + p) / (6 - b + p)) _ p :=
    ((hasDerivAt_id' _).const_add b).fun_div ((hasDerivAt_id' _).const_add (6 - b)) hne
  rw [hder.deriv]
  ring

/-- With q boron–phosphorus pairs per cation, the floppy-mode fraction of the glass, counted over all atoms, is (b + p − 2q)/(6 − b + p). -/
theorem glass_floppy_mode_fraction_with_pairs (b p q Cq Dq : ℝ) (hb : 0 < b) (hp : 0 < p) (hq : 0 < q) (hne : Dq ≠ 0)
    (hne1 : 6 - b + p ≠ 0)
    (eCq : Cq = 4 * (1 - b - p) + 3 * (b - q) + 4 * q + 4 * p + 5 * (1 - b - p) + 3 * (b - q) + 5 * q + 5 * p)
    (eDq : Dq = 3 * (1 + (4 * (1 - b - p) + 3 * (b - q) + 3 * (p - q) + 8 * q) / 2 + p - q)) :
    (Dq - Cq) / Dq = (b + p - 2 * q) / (6 - b + p) := by
  subst eDq eCq
  grind

end FloppyModeFractionsOfSilicaLike
